import Mathlib

/-!
# Electric field of a polarisation wave in a uniaxial ferroelectric

In a bulk uniaxial ferroelectric without free charge, the polarisation points along the polar axis z and is expanded in plane waves, P(r) = V^(−1/2) Σ P_q exp(iq·r), where V is the volume. The theorems concern one wave vector q in the xz plane, with components px (transverse) and pz (polar), both positive. Pq is the Fourier amplitude P_q of the polarisation, taken real and positive, and es is the isotropic background permittivity (absolute, not relative). Ex and Ez are the components of the electric field's Fourier amplitude, in the same normalisation. They are given by the premises Ex = −px·pz·Pq/(es·(px² + pz²)) and Ez = −pz²·Pq/(es·(px² + pz²)). In this normalisation, each q contributes es·(Ex² + Ez²)/2 to the field energy in the volume V.
-/

open Real

namespace ElectricFieldOfAPolarisationWave

/-- The electric displacement amplitude, with components es·Ex and es·Ez + Pq, is perpendicular to the wave vector (px, pz). This is the condition of zero divergence for a plane wave. -/
theorem displacement_perpendicular_to_wave_vector (px pz Pq es Ex Ez : ℝ) (hpx : 0 < px) (hpz : 0 < pz) (hPq : 0 < Pq) (hes : 0 < es)
    (eEx : Ex = (-px) * pz * Pq / (es * (px ^ 2 + pz ^ 2)))
    (eEz : Ez = (-pz ^ 2) * Pq / (es * (px ^ 2 + pz ^ 2))) :
    px * es * Ex + pz * (es * Ez + Pq) = 0 := by
  subst eEz eEx
  field_simp
  ring

/-- The contribution of the wave vector (px, pz) to the field energy, es·(Ex² + Ez²)/2, equals pz²·Pq²/(2·es·(px² + pz²)). -/
theorem field_energy_contribution_of_wave_vector (px pz Pq es Ex Ez : ℝ) (hpx : 0 < px) (hpz : 0 < pz) (hPq : 0 < Pq) (hes : 0 < es)
    (eEx : Ex = (-px) * pz * Pq / (es * (px ^ 2 + pz ^ 2)))
    (eEz : Ez = (-pz ^ 2) * Pq / (es * (px ^ 2 + pz ^ 2))) :
    es * (Ex ^ 2 + Ez ^ 2) / 2 = pz ^ 2 * Pq ^ 2 / (2 * es * (px ^ 2 + pz ^ 2)) := by
  subst eEz eEx
  field_simp

end ElectricFieldOfAPolarisationWave
